import Mathlib

/-!
# Stacking order of two heat sources on a heat sink

Two stacked tiers release constant powers and lose heat only through a sink at one end, in steady one-dimensional flow. r is the thermal resistance between the tiers divided by that from the sink to the near tier, and s is the weaker source's share of the total power. With both resistances the same in either order, the far tier's temperature rise above the sink is proportional to 1 + r·s with the stronger source near the sink and to 1 + r·(1 − s) with it far away. Ex is the second rise divided by the first, minus 1.

If a GaN die and a controller die trade places, the near die's resistance lies between the sources. u, v and w are the thermal resistances of the bond, the controller die and the GaN die. The far tier is cooler with GaN near the sink when the controller-to-GaN power ratio is below the threshold (u + v)/(u + w).
-/

open Real

namespace StackingOrderOfTwoHeatSources

/-- The relative excess rise of the far tier, with the stronger source far from the sink instead of near it, is r(1 − 2s)/(1 + rs). -/
theorem relative_excess_rise_closed_form (r s Ex : ℝ) (hr : 0 < r) (hs : 0 < s) (eEx : Ex = (1 + r * (1 - s)) / (1 + r * s) - 1) :
    Ex = r * (1 - 2 * s) / (1 + r * s) := by
  subst eEx
  field_simp
  ring

/-- The derivative of the relative excess rise with respect to the resistance ratio r, taken at r = 0, is 1 − 2s. -/
theorem deriv_relative_excess_at_zero_resistance_ratio (s : ℝ) (hs : 0 < s) (hne : 1 + 0 * s ≠ 0) :
    deriv (fun r ↦ (1 + r * (1 - s)) / (1 + r * s) - 1) 0 = 1 - 2 * s := by
  have hder : HasDerivAt (fun r ↦ (1 + r * (1 - s)) / (1 + r * s) - 1) _ 0 :=
    ((((hasDerivAt_id' _).mul_const (1 - s)).const_add 1).fun_div (((hasDerivAt_id' _).mul_const s).const_add 1) (by positivity)).sub_const 1
  rw [hder.deriv]
  ring

/-- When the weaker source releases no power (s = 0), the relative excess rise equals the resistance ratio r. -/
theorem relative_excess_at_zero_share (r : ℝ) (hr : 0 < r) (hne : 1 + r * 0 ≠ 0) :
    (1 + r * (1 - 0)) / (1 + r * 0) - 1 = r := by
  ring

/-- The derivative of the relative excess rise with respect to the weaker source's share s, taken at s = 0, is −r(2 + r). -/
theorem deriv_relative_excess_at_zero_share (r : ℝ) (hr : 0 < r) (hne : 1 + r * 0 ≠ 0) :
    deriv (fun s ↦ (1 + r * (1 - s)) / (1 + r * s) - 1) 0 = (-r) * (2 + r) := by
  have hder : HasDerivAt (fun s ↦ (1 + r * (1 - s)) / (1 + r * s) - 1) _ 0 :=
    (((((hasDerivAt_id' _).const_sub 1).const_mul r).const_add 1).fun_div (((hasDerivAt_id' _).const_mul r).const_add 1) (by positivity)).sub_const 1
  rw [hder.deriv]
  ring

/-- When the resistance ratio r equals 1/s, the relative excess rise is (1 − 2s)/(2s). -/
theorem relative_excess_at_inverse_share_ratio (s : ℝ) (hs : 0 < s) :
    (1 + 1 / s * (1 - s)) / (1 + 1 / s * s) - 1 = (1 - 2 * s) / (2 * s) := by
  field_simp
  ring

/-- When the weaker source's share is 1/(4 + r), the relative excess rise is r/2, half its value at zero share. -/
theorem relative_excess_at_half_value_share (r : ℝ) (hr : 0 < r) :
    (1 + r * (1 - 1 / (4 + r))) / (1 + r * (1 / (4 + r))) - 1 = r / 2 := by
  field_simp
  ring

/-- The derivative of the threshold power ratio with respect to the bond resistance u, taken at u = 0, is −(v − w)/w². -/
theorem deriv_threshold_at_zero_bond_resistance (v w : ℝ) (hv : 0 < v) (hw : 0 < w) (hne : 0 + w ≠ 0) :
    deriv (fun u ↦ (u + v) / (u + w)) 0 = (-(v - w)) / w ^ 2 := by
  have hder : HasDerivAt (fun u ↦ (u + v) / (u + w)) _ 0 :=
    ((hasDerivAt_id' _).add_const v).fun_div ((hasDerivAt_id' _).add_const w) (by positivity)
  rw [hder.deriv]
  ring

/-- When the bond resistance equals the GaN die's resistance w, the threshold power ratio exceeds 1 by (v/w − 1)/2, half of what it does without a bond resistance. -/
theorem threshold_excess_halved_at_equal_bond_and_gan_resistance (v w : ℝ) (hv : 0 < v) (hw : 0 < w) :
    (w + v) / (w + w) - 1 = (v / w - 1) / 2 := by
  field_simp
  ring

end StackingOrderOfTwoHeatSources
